import Mathlib

/-!
# Emission and half-maximum optical depth of a uniform plasma slab

A steady, uniform slab of plasma emits through a transition array, a large set of lines treated as one smooth feature. The slab is viewed along its normal, no radiation enters at its back face, and scattering and refraction are neglected. At a given wavelength, em is the emission coefficient and ka the absorption coefficient, net of stimulated emission; z is the distance from the back face along the line of sight. The ratio em / ka, the source function, is the same at all wavelengths of the array. The optical depth through the whole slab is a Gaussian function of wavelength, and t is its value at line centre. The half-maximum optical depth is the optical depth through the whole slab at the wavelengths where the emitted radiance is half its peak value; it equals log (2 / (1 + exp (-t))), with log the natural logarithm.
-/

open Real

namespace EmissionAndHalfMaximumOpticalDepth

/-- The radiance em / ka * (1 - exp (-ka * z)) satisfies the transfer equation: its derivative with respect to z is the emission coefficient minus the absorption coefficient times the radiance. -/
theorem slab_radiance_satisfies_transfer_equation (z ka em : ℝ) (hz : 0 < z) (hka : 0 < ka) (hem : 0 < em) :
    deriv (fun z ↦ em / ka * (1 - exp ((-ka) * z))) z = em - ka * (em / ka * (1 - exp ((-ka) * z))) := by
  have hder : HasDerivAt (fun z ↦ em / ka * (1 - exp ((-ka) * z))) _ z :=
    (((hasDerivAt_id' _).const_mul (-ka)).exp.const_sub 1).const_mul (em / ka)
  rw [hder.deriv]
  field_simp
  ring

/-- The derivative of the half-maximum optical depth with respect to the optical depth t at line centre is 1 / (exp t + 1). -/
theorem deriv_half_maximum_depth_wrt_peak_depth (t : ℝ) (ht : 0 < t) :
    deriv (fun t ↦ log (2 / (1 + exp (-t)))) t = 1 / (exp t + 1) := by
  have hder : HasDerivAt (fun t ↦ log (2 / (1 + exp (-t)))) _ t :=
    ((hasDerivAt_const _ 2).fun_div ((hasDerivAt_id' _).fun_neg.exp.const_add 1) (by positivity)).log (by positivity)
  rw [hder.deriv]
  simp only [Real.exp_add, Real.exp_sub, Real.exp_neg]
  field_simp
  ring

end EmissionAndHalfMaximumOpticalDepth
